import Mathlib

/-!
# Rayleigh cross-section and sampled width in a Gaussian-beam particle counter

Non-absorbing spheres in water cross a Gaussian laser beam and scatter by Rayleigh's law. A sphere is counted when its pulse reaches a fixed threshold.

Here ds is the sphere's diameter, ls the vacuum wavelength and ms the refractive index of the water, so the wavenumber in water is k = 2π·ms/ls. The Rayleigh cross-section is (8π/3)·k⁴·(ds/2)⁶·K², where K is the refractive-index contrast factor.

The beam radius at 1/e² of the axial intensity is ws, and us = ln M, where M is the pulse height on the beam axis in units of the threshold. Spheres with M > 1 are counted within a strip of full width W = ws·√(2·us), the sampled width. Since M is proportional to the laser power P, us differs from ln P by a constant. These expressions for the cross-section and width are taken as given. All five variables are positive.
-/

open Real

namespace RayleighCrossSectionAndSampledWidth

/-- With the wavenumber in water k = 2π·ms/ls, the factor (8π/3)·k⁴·(ds/2)⁶ that multiplies K² in the Rayleigh cross-section equals (2π⁵/3)·(ms⁴/ls⁴)·ds⁶. -/
theorem rayleigh_prefactor_in_terms_of_vacuum_wavelength (ds ls ms : ℝ) (hds : 0 < ds) (hls : 0 < ls) (hms : 0 < ms) :
    8 * π / 3 * (2 * π * ms / ls) ^ 4 * (ds / 2) ^ 6 = 2 * π ^ 5 / 3 * ms ^ 4 / ls ^ 4 * ds ^ 6 := by
  ring

/-- For us = ln M > 0, the logarithm of the sampled width W = ws·√(2·us) has the derivative ws²/W² with respect to us. -/
theorem log_derivative_of_sampled_width (ws us : ℝ) (hws : 0 < ws) (hus : 0 < us) :
    deriv (fun us ↦ log (ws * √(2 * us))) us = ws ^ 2 / (ws * √(2 * us)) ^ 2 := by
  have hder : HasDerivAt (fun us ↦ log (ws * √(2 * us))) _ us :=
    ((((hasDerivAt_id' _).const_mul 2).sqrt (by positivity)).const_mul ws).log (by positivity)
  rw [hder.deriv]
  field_simp

end RayleighCrossSectionAndSampledWidth
